import Mathlib

/-!
# Parallel charge-loss paths: exponential decay and the variance of activation energies

A memory cell stores one population of charge, which leaks at constant temperature T through independent parallel paths. Each path removes charge at its rate constant times the stored charge, so the rate constants add.

In the first theorem, t is time, q1 and q2 are the rate constants of two paths, and exp(−(q1 + q2)·t) is the fraction of charge remaining.

In the second, three paths have Arrhenius rate constants a1·exp(−b·e1), a2·exp(−b·e2) and a3·exp(−b·e3). Here b = 1/(k_B·T), with k_B the Boltzmann constant; a1, a2, a3 are prefactors and e1, e2, e3 are activation energies. Gs is the total rate constant, and the weights ws1, ws2, ws3 are each path's rate constant divided by Gs. Em is the rate-weighted mean activation energy and Vs the rate-weighted variance of the activation energies. Time, rate constants, b, prefactors and energies are taken positive.
-/

open Real

namespace ParallelChargeLossPathsExponentialDecay

/-- For two parallel loss paths, the time derivative of the remaining fraction exp(−(q1 + q2)·t) equals that fraction times minus the total rate constant q1 + q2. -/
theorem two_path_exponential_decay_satisfies_rate_equation (t q1 q2 : ℝ) (ht : 0 < t) (hq1 : 0 < q1) (hq2 : 0 < q2) :
    deriv (fun t ↦ exp ((-(q1 + q2)) * t)) t = (-(q1 + q2)) * exp ((-(q1 + q2)) * t) := by
  have hder : HasDerivAt (fun t ↦ exp ((-(q1 + q2)) * t)) _ t :=
    ((hasDerivAt_id' _).const_mul (-(q1 + q2))).exp
  rw [hder.deriv]
  ring

/-- For three parallel Arrhenius paths, the rate-weighted variance of the activation energies equals the rate-weighted mean of their squares minus the square of their rate-weighted mean. -/
theorem three_path_energy_variance_eq_mean_square_sub_squared_mean (b a1 a2 a3 e1 e2 e3 Gs ws1 ws2 ws3 Em Vs : ℝ) (hb : 0 < b) (ha1 : 0 < a1) (ha2 : 0 < a2)
    (ha3 : 0 < a3) (he1 : 0 < e1) (he2 : 0 < e2) (he3 : 0 < e3)
    (eGs : Gs = a1 * exp ((-b) * e1) + a2 * exp ((-b) * e2) + a3 * exp ((-b) * e3))
    (ews1 : ws1 = a1 * exp ((-b) * e1) / Gs) (ews2 : ws2 = a2 * exp ((-b) * e2) / Gs)
    (ews3 : ws3 = a3 * exp ((-b) * e3) / Gs) (eEm : Em = ws1 * e1 + ws2 * e2 + ws3 * e3)
    (eVs : Vs = ws1 * (e1 - Em) ^ 2 + ws2 * (e2 - Em) ^ 2 + ws3 * (e3 - Em) ^ 2) :
    Vs = ws1 * e1 ^ 2 + ws2 * e2 ^ 2 + ws3 * e3 ^ 2 - Em ^ 2 := by
  subst eVs eEm ews3 ews2 ews1 eGs
  field_simp
  ring

end ParallelChargeLossPathsExponentialDecay
